import Mathlib

/-!
# Single-site scattering and short-range order in a Cu-Zn alloy

A random Cu-Zn alloy is described by the coherent potential approximation (CPA), in which each atom sits in an effective medium. One scattering channel is taken, with all quantities real. t is the site-diagonal element of the medium's scattering-path matrix, and D is the inverse single-site t-matrix of an atom minus that of the medium. The atom's scattering correction relative to the medium is X = −D/(1 + tD).

XA and XB are the values of X for Cu and Zn, x is the Cu fraction, and y is the difference XA − XB. The premises XA = (1 − x)y and XB = −xy make the average of X over the composition zero, as the CPA requires. w is the Warren-Cowley parameter of nearest neighbours: an ordered neighbour pair is Cu-Zn with probability x(1 − x)(1 − w).
-/

open Real

namespace SingleSiteScatteringAndShortRange

/-- If 1 + tD is not zero, the scattering-path element t/(1 + tD) of an atom embedded in the medium equals the medium's element t plus the term tXt, with X = −D/(1 + tD). -/
theorem embedded_atom_path_eq_medium_add_scattering (t D : ℝ) (hne : 1 + t * D ≠ 0) :
    t / (1 + t * D) = t + t * ((-D) / (1 + t * D)) * t := by
  field_simp
  ring

/-- When the composition average of X is zero, the average of the product of the X values on two neighbouring sites is w x(1 − x)(XA − XB)². -/
theorem neighbour_pair_average_eq_short_range_order_term (x w y XA XB : ℝ) (eXA : XA = (1 - x) * y) (eXB : XB = (-x) * y) :
    (x ^ 2 + w * x * (1 - x)) * XA ^ 2 + 2 * x * (1 - x) * (1 - w) * XA * XB + ((1 - x) ^ 2 + w * x * (1 - x)) * XB ^ 2 = w * x * (1 - x) * (XA - XB) ^ 2 := by
  subst eXB eXA
  ring

end SingleSiteScatteringAndShortRange
